import Mathlib

/-!
# The largest gas burst a cryopump stage can accept at crossover

A chamber of ideal gas is opened to a cryopump stage that captures every arriving molecule and must not exceed a temperature ceiling. Here tt is time since opening, hg the enthalpy per arriving molecule, Pt the net cooling power, and pc its constant value above the starting temperature Ti.

The energy balance uses particular forms: captured number Nt = a1·tt², stage temperature Tt = Ti+b1·tt, stage heat capacity d1·Tt³, frost energy per molecule c1·Tt²−e1.

Elsewhere, ta is chamber volume divided by a constant pumping speed. Of Nb molecules, N = Nb·(1−exp(−tt/ta)) have been captured; h is the enthalpy released per molecule in forming frost at the ceiling, and x = h·Nb/(pc·ta). A burst is acceptable if h·N−pc·tt never exceeds q0, the heat the stage can store below its ceiling. The largest acceptable burst has x > 1 and x−1−ln(x) = q0/(pc·ta).
-/

open Real

namespace TheLargestGasBurstACryopump

/-- For the particular polynomial forms, let the net cooling power Pt equal the rate of enthalpy release by capture minus the rate at which heat goes into warming the stage and its frost. Then the total energy of stage and frost changes at the rate hg·dNt/dtt − Pt. -/
theorem rate_equation_gives_first_law_for_polynomial_forms (tt a1 b1 c1 d1 e1 hg Ti Nt Tt Pt : ℝ) (htt : 0 < tt) (ha1 : 0 < a1) (hb1 : 0 < b1)
    (hc1 : 0 < c1) (hd1 : 0 < d1) (he1 : 0 < e1) (hhg : 0 < hg) (hTi : 0 < Ti)
    (eNt : Nt = a1 * tt ^ 2) (eTt : Tt = Ti + b1 * tt)
    (ePt : Pt = (hg - (c1 * Tt ^ 2 - e1)) * deriv (fun tt ↦ a1 * tt ^ 2) tt - (d1 * Tt ^ 3 + Nt * 2 * c1 * Tt) * deriv (fun tt ↦ Ti + b1 * tt) tt) :
    deriv (fun tt ↦ d1 * (Ti + b1 * tt) ^ 4 / 4 + a1 * tt ^ 2 * (c1 * (Ti + b1 * tt) ^ 2 - e1)) tt = hg * deriv (fun tt ↦ a1 * tt ^ 2) tt - Pt := by
  subst ePt eTt eNt
  have hder1 : HasDerivAt (fun tt ↦ d1 * (Ti + b1 * tt) ^ 4 / 4 + a1 * tt ^ 2 * (c1 * (Ti + b1 * tt) ^ 2 - e1)) _ tt :=
    ((((((hasDerivAt_id' _).const_mul b1).const_add Ti).fun_pow 4).const_mul d1).div_const 4).fun_add ((((hasDerivAt_id' _).fun_pow 2).const_mul a1).fun_mul ((((((hasDerivAt_id' _).const_mul b1).const_add Ti).fun_pow 2).const_mul c1).sub_const e1))
  have hder2 : HasDerivAt (fun tt ↦ a1 * tt ^ 2) _ tt :=
    ((hasDerivAt_id' _).fun_pow 2).const_mul a1
  have hder3 : HasDerivAt (fun tt ↦ Ti + b1 * tt) _ tt :=
    ((hasDerivAt_id' _).const_mul b1).const_add Ti
  rw [hder1.deriv, hder2.deriv, hder3.deriv]
  ring

/-- The time derivative of exp(−tt/ta), the fraction of the initial pressure left in the chamber, is minus that fraction divided by ta. -/
theorem pressure_fraction_decay_rate (tt ta : ℝ) (htt : 0 < tt) (hta : 0 < ta) :
    deriv (fun tt ↦ exp ((-tt) / ta)) tt = (-exp ((-tt) / ta)) / ta := by
  have hder : HasDerivAt (fun tt ↦ exp ((-tt) / ta)) _ tt :=
    ((hasDerivAt_id' _).fun_neg.div_const ta).exp
  rw [hder.deriv]
  ring

/-- The excess of released enthalpy over cooling, h·N − pc·tt, written as pc·ta·(x·(1 − exp(−tt/ta)) − tt/ta), has the time derivative pc·(x·exp(−tt/ta) − 1). -/
theorem slope_of_released_minus_removed_heat (tt ta pc x : ℝ) (htt : 0 < tt) (hta : 0 < ta) (hpc : 0 < pc) (hx : 0 < x) :
    deriv (fun tt ↦ pc * ta * (x * (1 - exp ((-tt) / ta)) - tt / ta)) tt = pc * (x * exp ((-tt) / ta) - 1) := by
  have hder : HasDerivAt (fun tt ↦ pc * ta * (x * (1 - exp ((-tt) / ta)) - tt / ta)) _ tt :=
    (((((hasDerivAt_id' _).fun_neg.div_const ta).exp.const_sub 1).const_mul x).fun_sub ((hasDerivAt_id' _).div_const ta)).const_mul (pc * ta)
  rw [hder.deriv]
  field_simp

/-- Parametrize the largest acceptable burst by x, with h·Nb = q0·x/(x − 1 − ln x) and ta = q0/(pc·(x − 1 − ln x)). Where the denominators are nonzero, the ratio of their derivatives with respect to x, which represents d(h·Nb)/d(ta) at fixed q0 and pc, equals pc·x·ln(x)/(x − 1). -/
theorem parametric_derivative_of_largest_burst_with_pumping_time (pc q0 x : ℝ) (hpc : 0 < pc) (hq0 : 0 < q0) (hx : 0 < x)
    (hne : deriv (fun x ↦ q0 / (pc * (x - 1 - log x))) x ≠ 0) (hne1 : x - 1 - log x ≠ 0)
    (hne2 : pc * (x - 1 - log x) ≠ 0) (hne3 : x - 1 ≠ 0) :
    deriv (fun x ↦ q0 * x / (x - 1 - log x)) x / deriv (fun x ↦ q0 / (pc * (x - 1 - log x))) x = pc * x * log x / (x - 1) := by
  have hder1 : HasDerivAt (fun x ↦ q0 * x / (x - 1 - log x)) _ x :=
    ((hasDerivAt_id' _).const_mul q0).fun_div (((hasDerivAt_id' _).sub_const 1).fun_sub ((hasDerivAt_id' _).log (by positivity))) hne1
  have hder2 : HasDerivAt (fun x ↦ q0 / (pc * (x - 1 - log x))) _ x :=
    (hasDerivAt_const _ q0).fun_div ((((hasDerivAt_id' _).sub_const 1).fun_sub ((hasDerivAt_id' _).log (by positivity))).const_mul pc) hne2
  rw [hder1.deriv, hder2.deriv]
  field_simp
  ring

end TheLargestGasBurstACryopump
